import Mathlib

/-!
# Mean and variance of the atomicity in an equilibrium vapour of As, As₂ and As₄

As, As₂ and As₄ are ideal gases in chemical equilibrium, without a condensed phase. The species with n atoms has partial pressure kₙ·exp(n·u), where u is the logarithm of the atomic activity and the positive constants k1, k2, k4 depend only on temperature. Ps is the sum of these partial pressures; ms and m2s are the averages of n and n² over molecules, so m2s − ms² is the variance of n. Derivatives are with respect to u at fixed temperature. pA is the partial pressure of added unreactive argon.

The fractions of the atoms bound in As, As₂ and As₄ are wa, wb and 1 − wa − wb. The binding enthalpies of these species per mole of atoms are ea, eb and ec, counted from a common zero chosen so that all three are positive.
-/

open Real

namespace MeanAndVarianceOfTheAtomicity

/-- The derivative of the logarithm of the arsenic pressure with respect to the logarithm of the activity equals the mean number of atoms per molecule. -/
theorem log_pressure_slope_eq_mean_atomicity (k1 k2 k4 u Ps ms : ℝ) (hk1 : 0 < k1) (hk2 : 0 < k2) (hk4 : 0 < k4)
    (ePs : Ps = k1 * exp u + k2 * exp (2 * u) + k4 * exp (4 * u))
    (ems : ms = (k1 * exp u + 2 * k2 * exp (2 * u) + 4 * k4 * exp (4 * u)) / Ps) :
    deriv (fun u ↦ log (k1 * exp u + k2 * exp (2 * u) + k4 * exp (4 * u))) u = ms := by
  subst ems ePs
  have hder : HasDerivAt (fun u ↦ log (k1 * exp u + k2 * exp (2 * u) + k4 * exp (4 * u))) _ u :=
    ((((hasDerivAt_id' _).exp.const_mul k1).fun_add (((hasDerivAt_id' _).const_mul 2).exp.const_mul k2)).fun_add (((hasDerivAt_id' _).const_mul 4).exp.const_mul k4)).log (by positivity)
  rw [hder.deriv]
  ring

/-- The derivative of the logarithm of the mole fraction of As₂ with respect to the logarithm of the activity equals 2 minus the mean number of atoms per molecule. -/
theorem log_dimer_fraction_slope_eq_two_sub_mean_atomicity (k1 k2 k4 u Ps ms : ℝ) (hk1 : 0 < k1) (hk2 : 0 < k2) (hk4 : 0 < k4)
    (ePs : Ps = k1 * exp u + k2 * exp (2 * u) + k4 * exp (4 * u))
    (ems : ms = (k1 * exp u + 2 * k2 * exp (2 * u) + 4 * k4 * exp (4 * u)) / Ps) :
    deriv (fun u ↦ log (k2 * exp (2 * u) / (k1 * exp u + k2 * exp (2 * u) + k4 * exp (4 * u)))) u = 2 - ms := by
  subst ems ePs
  have hder : HasDerivAt (fun u ↦ log (k2 * exp (2 * u) / (k1 * exp u + k2 * exp (2 * u) + k4 * exp (4 * u)))) _ u :=
    ((((hasDerivAt_id' _).const_mul 2).exp.const_mul k2).fun_div ((((hasDerivAt_id' _).exp.const_mul k1).fun_add (((hasDerivAt_id' _).const_mul 2).exp.const_mul k2)).fun_add (((hasDerivAt_id' _).const_mul 4).exp.const_mul k4)) (by positivity)).log (by positivity)
  rw [hder.deriv]
  field_simp

/-- The derivative of the mean number of atoms per molecule with respect to the logarithm of the activity equals the variance of that number. -/
theorem mean_atomicity_slope_eq_variance (k1 k2 k4 u Ps m2s ms : ℝ) (hk1 : 0 < k1) (hk2 : 0 < k2) (hk4 : 0 < k4)
    (ePs : Ps = k1 * exp u + k2 * exp (2 * u) + k4 * exp (4 * u))
    (em2s : m2s = (k1 * exp u + 4 * k2 * exp (2 * u) + 16 * k4 * exp (4 * u)) / Ps)
    (ems : ms = (k1 * exp u + 2 * k2 * exp (2 * u) + 4 * k4 * exp (4 * u)) / Ps) :
    deriv (fun u ↦ (k1 * exp u + 2 * k2 * exp (2 * u) + 4 * k4 * exp (4 * u)) / (k1 * exp u + k2 * exp (2 * u) + k4 * exp (4 * u))) u = m2s - ms ^ 2 := by
  subst ems em2s ePs
  have hder : HasDerivAt (fun u ↦ (k1 * exp u + 2 * k2 * exp (2 * u) + 4 * k4 * exp (4 * u)) / (k1 * exp u + k2 * exp (2 * u) + k4 * exp (4 * u))) _ u :=
    ((((hasDerivAt_id' _).exp.const_mul k1).fun_add (((hasDerivAt_id' _).const_mul 2).exp.const_mul (2 * k2))).fun_add (((hasDerivAt_id' _).const_mul 4).exp.const_mul (4 * k4))).fun_div ((((hasDerivAt_id' _).exp.const_mul k1).fun_add (((hasDerivAt_id' _).const_mul 2).exp.const_mul k2)).fun_add (((hasDerivAt_id' _).const_mul 4).exp.const_mul k4)) (by positivity)
  rw [hder.deriv]
  field_simp
  ring

/-- The product (ms − 1)(4 − ms) exceeds the variance of the number of atoms per molecule by exactly twice the mole fraction of As₂. -/
theorem variance_bound_gap_eq_twice_dimer_fraction (k1 k2 k4 u Ps m2s ms : ℝ) (hk1 : 0 < k1) (hk2 : 0 < k2) (hk4 : 0 < k4)
    (ePs : Ps = k1 * exp u + k2 * exp (2 * u) + k4 * exp (4 * u))
    (em2s : m2s = (k1 * exp u + 4 * k2 * exp (2 * u) + 16 * k4 * exp (4 * u)) / Ps)
    (ems : ms = (k1 * exp u + 2 * k2 * exp (2 * u) + 4 * k4 * exp (4 * u)) / Ps) :
    (ms - 1) * (4 - ms) - (m2s - ms ^ 2) = 2 * k2 * exp (2 * u) / Ps := by
  subst ems em2s ePs
  field_simp
  ring

/-- At fixed argon partial pressure, the derivative of the logarithm of the total pressure with respect to the logarithm of the activity equals the mean number of atoms per arsenic molecule times arsenic's share Ps/(Ps + pA) of the total pressure. -/
theorem log_total_pressure_slope_with_argon (k1 k2 k4 pA u Ps ms : ℝ) (hk1 : 0 < k1) (hk2 : 0 < k2) (hk4 : 0 < k4) (hpA : 0 < pA)
    (ePs : Ps = k1 * exp u + k2 * exp (2 * u) + k4 * exp (4 * u))
    (ems : ms = (k1 * exp u + 2 * k2 * exp (2 * u) + 4 * k4 * exp (4 * u)) / Ps) :
    deriv (fun u ↦ log (k1 * exp u + k2 * exp (2 * u) + k4 * exp (4 * u) + pA)) u = ms * Ps / (Ps + pA) := by
  subst ems ePs
  have hder : HasDerivAt (fun u ↦ log (k1 * exp u + k2 * exp (2 * u) + k4 * exp (4 * u) + pA)) _ u :=
    (((((hasDerivAt_id' _).exp.const_mul k1).fun_add (((hasDerivAt_id' _).const_mul 2).exp.const_mul k2)).fun_add (((hasDerivAt_id' _).const_mul 4).exp.const_mul k4)).add_const pA).log (by positivity)
  rw [hder.deriv]
  field_simp

/-- The covariance over atoms of the molecular size n and the binding enthalpy per mole of atoms equals a sum over the three pairs of species. Each pair contributes the product of its two atom fractions, its difference in size and its difference in binding enthalpy. -/
theorem atomicity_enthalpy_covariance_eq_pair_sum (wa wb ea eb ec : ℝ) (hwa : 0 < wa) (hwb : 0 < wb) (hea : 0 < ea) (heb : 0 < eb)
    (hec : 0 < ec) :
    wa * ea + 2 * wb * eb + 4 * (1 - wa - wb) * ec - (wa + 2 * wb + 4 * (1 - wa - wb)) * (wa * ea + wb * eb + (1 - wa - wb) * ec) = wa * wb * (eb - ea) + 3 * wa * (1 - wa - wb) * (ec - ea) + 2 * wb * (1 - wa - wb) * (ec - eb) := by
  ring

end MeanAndVarianceOfTheAtomicity
